import Mathlib

/-!
# Kelvin contact in the sheet model: crowded feed and side arm with overlap

Current I passes from a semiconductor sheet (uniform sheet resistance Rₛ) into an equipotential metal through a window 0<x<a, 0<y<w of uniform contact resistivity ρc. The transfer length is l = √(ρc/Rₛ). The sheet-to-metal voltage U obeys ∇²U = U/l² under the window and ∇²U = 0 outside. The sheet current per width is −∇U/Rₛ. Voltages in the theorems are divided by I·Rₛ.

In the first theorem, the edge x=0 is fed with current per width (I/w)(1 + C·cos(πy/w)), where C is the relative modulation amplitude.

In the others, the sheet has an overlap w<y<w+d of width d without metal contact, and is fed uniformly along x=0, 0<y<w+d. The profile m(y), the average of U over 0<x<a, has one expression under the window and another in the overlap. A side arm carrying no net current reads m(w+d), giving the extracted resistivity ρK = a·w·m(w+d)/I.
-/

open Real

namespace KelvinContactInTheSheetModel

/-- For the voltage field crowded in two directions, −∂U/∂x divided by I·Rₛ equals (1 + C·cos(πy/w))/w at the edge x = 0. This is the prescribed feed per width divided by I. -/
theorem crowded_field_matches_edge_feed (y a w l C : ℝ) (hy : 0 < y) (ha : 0 < a) (hw : 0 < w) (hl : 0 < l) :
    -deriv (fun x ↦ l / w * (cosh ((a - x) / l) / sinh (a / l) + C * cosh (√(1 / l ^ 2 + π ^ 2 / w ^ 2) * (a - x)) / (√(1 / l ^ 2 + π ^ 2 / w ^ 2) * l * sinh (√(1 / l ^ 2 + π ^ 2 / w ^ 2) * a)) * cos (π * y / w))) 0 = (1 + C * cos (π * y / w)) / w := by
  have hder : HasDerivAt (fun x ↦ l / w * (cosh ((a - x) / l) / sinh (a / l) + C * cosh (√(1 / l ^ 2 + π ^ 2 / w ^ 2) * (a - x)) / (√(1 / l ^ 2 + π ^ 2 / w ^ 2) * l * sinh (√(1 / l ^ 2 + π ^ 2 / w ^ 2) * a)) * cos (π * y / w))) _ 0 :=
    (((((hasDerivAt_id' _).const_sub a).div_const l).cosh.div_const (sinh (a / l))).fun_add ((((((hasDerivAt_id' _).const_sub a).const_mul (√(1 / l ^ 2 + π ^ 2 / w ^ 2))).cosh.const_mul C).div_const (√(1 / l ^ 2 + π ^ 2 / w ^ 2) * l * sinh (√(1 / l ^ 2 + π ^ 2 / w ^ 2) * a))).mul_const (cos (π * y / w)))).const_mul (l / w)
  rw [hder.deriv]
  field_simp
  ring

/-- The window expression and the overlap expression for the averaged voltage m(y) take the same value at the window boundary y = w. -/
theorem window_and_overlap_profiles_agree_at_boundary (a w d l : ℝ) (ha : 0 < a) (hw : 0 < w) (hd : 0 < d) (hl : 0 < l) :
    (l ^ 2 + d * l * cosh (w / l) / sinh (w / l)) / (a * (w + d)) = (l ^ 2 + d * l / tanh (w / l) + d ^ 2 / 2 - (w + d - w) ^ 2 / 2) / (a * (w + d)) := by
  simp only [Real.sinh_eq, Real.cosh_eq, Real.tanh_eq_sinh_div_cosh]
  field_simp
  ring

/-- The window expression and the overlap expression for m(y) have the same derivative with respect to y at y = w. -/
theorem window_and_overlap_slopes_agree_at_boundary (a w d l : ℝ) (ha : 0 < a) (hw : 0 < w) (hd : 0 < d) (hl : 0 < l) :
    deriv (fun y ↦ (l ^ 2 + d * l * cosh (y / l) / sinh (w / l)) / (a * (w + d))) w = deriv (fun y ↦ (l ^ 2 + d * l / tanh (w / l) + d ^ 2 / 2 - (w + d - y) ^ 2 / 2) / (a * (w + d))) w := by
  have hder1 : HasDerivAt (fun y ↦ (l ^ 2 + d * l * cosh (y / l) / sinh (w / l)) / (a * (w + d))) _ w :=
    (((((hasDerivAt_id' _).div_const l).cosh.const_mul (d * l)).div_const (sinh (w / l))).const_add (l ^ 2)).div_const (a * (w + d))
  have hder2 : HasDerivAt (fun y ↦ (l ^ 2 + d * l / tanh (w / l) + d ^ 2 / 2 - (w + d - y) ^ 2 / 2) / (a * (w + d))) _ w :=
    (((((hasDerivAt_id' _).const_sub (w + d)).fun_pow 2).div_const 2).const_sub (l ^ 2 + d * l / tanh (w / l) + d ^ 2 / 2)).div_const (a * (w + d))
  rw [hder1.deriv, hder2.deriv]
  field_simp
  ring

/-- With the overlap expression for m evaluated at the arm's mouth y = w + d, the relative error of the extracted resistivity is ρK/ρc − 1 = (d/(w + d))·[(w/l)·coth(w/l) − 1 + w·d/(2l²)]. -/
theorem relative_error_of_extracted_resistivity_with_overlap (a w d l : ℝ) (ha : 0 < a) (hw : 0 < w) (hd : 0 < d) (hl : 0 < l) :
    (l ^ 2 + d * l / tanh (w / l) + d ^ 2 / 2 - (w + d - (w + d)) ^ 2 / 2) / (a * (w + d)) * a * w / l ^ 2 - 1 = d / (w + d) * (w / l / tanh (w / l) - 1 + w * d / (2 * l ^ 2)) := by
  field_simp
  ring

end KelvinContactInTheSheetModel
